import Mathlib

/-!
# Melting of a current-carrying line: liquid fraction and layer overheating

A line of uniform cross-section carries a current along its length and melts at its melting temperature. Solid and liquid form layers perpendicular to the current. No heat leaves the line, and both phases have the same mass density. In the heat balance, both phases stay at the melting temperature, so all Joule heat serves as latent heat. Here a and b are the resistivities of solid and liquid, q is the latent heat per volume, and y is the specific action ∫J² dt since melting began, with J the current density. The liquid fraction F is the molten share of the line's length.

The overheating of a single liquid layer is estimated from a steady temperature profile with both faces at the melting temperature. The layer has thickness dd and thermal conductivity kk, and gg = J²·b is its Joule heating power per volume. At depth z it is gg·z·(dd − z)/(2·kk) above the melting temperature.
-/

open Real

namespace MeltingOfACurrentCarryingLine

/-- The liquid fraction F(y) = a/(b − a)·(exp((b − a)·y/q) − 1) satisfies the heat balance q·dF/dy = a + (b − a)·F. -/
theorem liquid_fraction_satisfies_heat_balance (a b q y : ℝ) (ha : 0 < a) (hb : 0 < b) (hq : 0 < q) (hy : 0 < y) (hne : b - a ≠ 0) :
    q * deriv (fun y ↦ a / (b - a) * (exp ((b - a) * y / q) - 1)) y = a + (b - a) * (a / (b - a) * (exp ((b - a) * y / q) - 1)) := by
  have hder : HasDerivAt (fun y ↦ a / (b - a) * (exp ((b - a) * y / q) - 1)) _ y :=
    ((((hasDerivAt_id' _).const_mul (b - a)).div_const q).exp.sub_const 1).const_mul (a / (b - a))
  rw [hder.deriv]
  field_simp
  ring

/-- At half the depth of the liquid layer, the parabolic temperature profile lies gg·dd²/(8·kk) above the melting temperature. -/
theorem overheating_at_layer_midplane (dd gg kk : ℝ) (hdd : 0 < dd) (hgg : 0 < gg) (hkk : 0 < kk) :
    gg * (dd / 2) * (dd - dd / 2) / (2 * kk) = gg * dd ^ 2 / (8 * kk) := by
  ring

end MeltingOfACurrentCarryingLine
